import Mathlib

/-!
# Particle-number powers, falling factorials and two- and three-body energies

For identical particles, the normally ordered k-th power of the number operator has the eigenvalue x(x−1)⋯(x−k+1), a falling factorial. Here x is the particle number, taken in the theorems as any positive real number. The binomials C(x,2) = x(x−1)/2 and C(x,3) = x(x−1)(x−2)/6 count pairs and triples.

Bosons in a single orbital of one lattice site, with pair coupling U₂ and three-body coupling U₃, have the interaction energy E = U₂·C(x,2) + U₃·C(x,3). Rewriting the pair term as a three-body term matched at four particles gives the embedded energy E_emb = (U₃ + (3/2)U₂)·C(x,3). The factor 3/2 arises because each triple contains three pairs and, among four particles, each pair lies in two triples. Thus E_emb − E = U₂·[(3/2)·C(x,3) − C(x,2)]. The theorems are polynomial identities in x.
-/

open Real

namespace ParticleNumberPowersFallingFactorialsAnd

/-- The fourth power of the particle number x is the sum of its falling factorials of orders 4, 3, 2 and 1 with coefficients 1, 6, 7 and 1, which are Stirling numbers of the second kind. -/
theorem fourth_power_in_falling_factorials (x : ℝ) (hx : 0 < x) :
    x ^ 4 = x * (x - 1) * (x - 2) * (x - 3) + 6 * x * (x - 1) * (x - 2) + 7 * x * (x - 1) + x := by
  ring

/-- One sixth of the cube of the particle number x equals the number of triples C(x,3) plus the number of pairs C(x,2) plus x/6. -/
theorem cube_over_six_eq_triples_add_pairs_add_sixth (x : ℝ) (hx : 0 < x) :
    x ^ 3 / 6 = x * (x - 1) * (x - 2) / 6 + x * (x - 1) / 2 + x / 6 := by
  ring

/-- Three halves of the number of triples minus the number of pairs, which is the coefficient of U₂ in E_emb − E, equals (x−4)/2 times the number of pairs. -/
theorem embedded_pair_term_deviation (x : ℝ) (hx : 0 < x) :
    3 / 2 * x * (x - 1) * (x - 2) / 6 - x * (x - 1) / 2 = (x - 4) / 2 * x * (x - 1) / 2 := by
  ring

end ParticleNumberPowersFallingFactorialsAnd
